import Mathlib

/-!
# Cl₂ uptake in a deep hole: transport coefficients and Langmuir wall coverage

Cl₂ enters a round hole of diameter ds and depth Ls, with aspect ratio A = Ls/ds, and adsorbs on its floor and walls. The gas is quasi-steady and moves by Knudsen diffusion with coefficient D = ds·vs/3, where vs is the mean molecular speed. The number density is 4/vs times the impingement flux f, and y is the height above the floor in units of Ls.

The walls carry initially empty Langmuir sites, with capacity Qs molecules per unit area and sticking probability gs on the empty wall. Their uptake w per unit area obeys ∂w/∂t = gs·(1 − w/Qs)·f. The local dose Ph is the time integral of f since the exposure began.

The particle balance equates the current lost between two heights to the wall uptake rate between them. At the floor, the current density equals the uptake rate per unit area.
-/

open Real

namespace ClUptakeInADeepHole

/-- The coefficient of ∂w/∂t in the particle balance for ∂²f/∂y², namely Ls² times the perimeter π·ds divided by the product of the cross-section π·ds²/4, D and 4/vs, equals 3·A². -/
theorem wall_uptake_coefficient_eq_three_mul_aspect_ratio_sq (ds Ls vs : ℝ) (hds : 0 < ds) (hLs : 0 < Ls) (hvs : 0 < vs) :
    Ls ^ 2 * (π * ds) / (π * ds ^ 2 / 4 * (ds * vs / 3) * (4 / vs)) = 3 * (Ls / ds) ^ 2 := by
  field_simp

/-- The factor Ls/(D·4/vs), which converts the floor's uptake rate per unit area into the slope ∂f/∂y at the floor, equals 3·Ls/(4·ds), three quarters of the aspect ratio. -/
theorem floor_uptake_coefficient_eq_three_quarters_aspect_ratio (ds Ls vs : ℝ) (hds : 0 < ds) (hLs : 0 < Ls) (hvs : 0 < vs) :
    Ls / (ds * vs / 3 * (4 / vs)) = 3 * Ls / (4 * ds) := by
  field_simp

/-- At positive dose Ph, the wall uptake w = Qs·(1 − exp(−gs·Ph/Qs)) satisfies the Langmuir law written in terms of the dose, dw/dPh = gs·(1 − w/Qs). -/
theorem wall_uptake_satisfies_langmuir_law_in_dose (Qs gs Ph : ℝ) (hQs : 0 < Qs) (hgs : 0 < gs) (hPh : 0 < Ph) :
    deriv (fun Ph ↦ Qs * (1 - exp ((-gs) * Ph / Qs))) Ph = gs * (1 - Qs * (1 - exp ((-gs) * Ph / Qs)) / Qs) := by
  have hder : HasDerivAt (fun Ph ↦ Qs * (1 - exp ((-gs) * Ph / Qs))) _ Ph :=
    ((((hasDerivAt_id' _).const_mul (-gs)).div_const Qs).exp.const_sub 1).const_mul Qs
  rw [hder.deriv]
  field_simp
  ring

end ClUptakeInADeepHole
